import Mathlib

/-!
# Energy of a two-phase film under imposed strain or stress

A film consists of domains of two phases, r and t, lying one after another along its length. Only stress and strain along the film count, elasticity is linear, and domain boundaries carry no energy. Unless each domain is gripped separately, all domains share one stress. Contraction and compression are positive.

x is the fraction of t, e1 the film's mean strain measured from unstressed r, t1 the transformation strain from r to t, and M1 the elastic modulus of both phases. d1 is the free energy of unstressed t minus that of unstressed r, and s1 an applied stress. Energies are per unit reference volume, measured from unstressed r at the same temperature. For a compliant layer in series with the film, K1 is the stress divided by the layer's shortening per unit film length, and y1 is the elastic strain of the film plus that shortening.
-/

open Real

namespace EnergyOfATwoPhaseFilm

/-- When both phases carry the stress M1 (e1 − x t1), their energies weighted by phase fraction add up to x d1 + (M1/2)(e1 − x t1)². -/
theorem mixture_energy_at_shared_stress (x e1 t1 M1 d1 : ℝ) (hx : 0 < x) (he1 : 0 < e1) (ht1 : 0 < t1) (hM1 : 0 < M1)
    (hd1 : 0 < d1) :
    (1 - x) * (M1 * (e1 - x * t1)) ^ 2 / (2 * M1) + x * (d1 + (M1 * (e1 - x * t1)) ^ 2 / (2 * M1)) = x * d1 + M1 / 2 * (e1 - x * t1) ^ 2 := by
  field_simp
  ring

/-- At fixed strain, the derivative of the mixture energy with respect to the fraction of t is d1 minus the transformation strain times the shared stress. -/
theorem deriv_mixture_energy_wrt_fraction (x e1 t1 M1 d1 : ℝ) (hx : 0 < x) (he1 : 0 < e1) (ht1 : 0 < t1) (hM1 : 0 < M1)
    (hd1 : 0 < d1) :
    deriv (fun x ↦ x * d1 + M1 / 2 * (e1 - x * t1) ^ 2) x = d1 - t1 * M1 * (e1 - x * t1) := by
  have hder : HasDerivAt (fun x ↦ x * d1 + M1 / 2 * (e1 - x * t1) ^ 2) _ x :=
    ((hasDerivAt_id' _).mul_const d1).fun_add (((((hasDerivAt_id' _).mul_const t1).const_sub e1).fun_pow 2).const_mul (M1 / 2))
  rw [hder.deriv]
  ring

/-- At fixed strain, the derivative of the mixture energy with respect to the fraction of t is zero at the fraction e1/t1 − d1/(M1 t1²). -/
theorem mixture_energy_stationary_at_coexistence_fraction (e1 t1 M1 d1 : ℝ) (he1 : 0 < e1) (ht1 : 0 < t1) (hM1 : 0 < M1) (hd1 : 0 < d1) :
    deriv (fun x ↦ x * d1 + M1 / 2 * (e1 - x * t1) ^ 2) (e1 / t1 - d1 / (M1 * t1 ^ 2)) = 0 := by
  have hder : HasDerivAt (fun x ↦ x * d1 + M1 / 2 * (e1 - x * t1) ^ 2) _ (e1 / t1 - d1 / (M1 * t1 ^ 2)) :=
    ((hasDerivAt_id' _).mul_const d1).fun_add (((((hasDerivAt_id' _).mul_const t1).const_sub e1).fun_pow 2).const_mul (M1 / 2))
  rw [hder.deriv]
  grind

/-- At the stationary fraction of t, the mixture energy equals σ e1 − σ²/(2 M1) with σ = d1/t1, which is linear in the strain e1. -/
theorem mixture_energy_at_stationary_fraction (e1 t1 M1 d1 : ℝ) (he1 : 0 < e1) (ht1 : 0 < t1) (hM1 : 0 < M1) (hd1 : 0 < d1) :
    (e1 / t1 - d1 / (M1 * t1 ^ 2)) * d1 + M1 / 2 * (e1 - (e1 / t1 - d1 / (M1 * t1 ^ 2)) * t1) ^ 2 = d1 / t1 * e1 - (d1 / t1) ^ 2 / (2 * M1) := by
  field_simp
  ring

/-- At the strain d1/(t1 M1), the energy of a film of pure r equals the value of the straight line that gives the mixture energy at the stationary fraction. -/
theorem coexistence_line_meets_r_parabola (t1 M1 d1 : ℝ) (ht1 : 0 < t1) (hM1 : 0 < M1) (hd1 : 0 < d1) :
    M1 * (d1 / (t1 * M1)) ^ 2 / 2 = d1 / t1 * (d1 / (t1 * M1)) - (d1 / t1) ^ 2 / (2 * M1) := by
  field_simp
  ring

/-- At the strain t1 + d1/(t1 M1), the energy of a film of pure t equals the value of the same straight line. -/
theorem coexistence_line_meets_t_parabola (t1 M1 d1 : ℝ) (ht1 : 0 < t1) (hM1 : 0 < M1) (hd1 : 0 < d1) :
    d1 + M1 * (t1 + d1 / (t1 * M1) - t1) ^ 2 / 2 = d1 / t1 * (t1 + d1 / (t1 * M1)) - (d1 / t1) ^ 2 / (2 * M1) := by
  field_simp
  ring

/-- At the strain d1/(t1 M1), the derivative of the pure r energy with respect to strain is d1/t1, the slope of the straight line. -/
theorem r_parabola_slope_at_contact (t1 M1 d1 : ℝ) (ht1 : 0 < t1) (hM1 : 0 < M1) (hd1 : 0 < d1) :
    deriv (fun e1 ↦ M1 * e1 ^ 2 / 2) (d1 / (t1 * M1)) = d1 / t1 := by
  have hder : HasDerivAt (fun e1 ↦ M1 * e1 ^ 2 / 2) _ (d1 / (t1 * M1)) :=
    (((hasDerivAt_id' _).fun_pow 2).const_mul M1).div_const 2
  rw [hder.deriv]
  grind

/-- At the strain t1 + d1/(t1 M1), the derivative of the pure t energy with respect to strain is also d1/t1. -/
theorem t_parabola_slope_at_contact (t1 M1 d1 : ℝ) (ht1 : 0 < t1) (hM1 : 0 < M1) (hd1 : 0 < d1) :
    deriv (fun e1 ↦ d1 + M1 * (e1 - t1) ^ 2 / 2) (t1 + d1 / (t1 * M1)) = d1 / t1 := by
  have hder : HasDerivAt (fun e1 ↦ d1 + M1 * (e1 - t1) ^ 2 / 2) _ (t1 + d1 / (t1 * M1)) :=
    (((((hasDerivAt_id' _).sub_const t1).fun_pow 2).const_mul M1).div_const 2).const_add d1
  rw [hder.deriv]
  grind

/-- When film and layer share y1 in the ratio K1 to M1, their elastic energies add up to that of a single spring with modulus 1/(1/M1 + 1/K1) and strain y1. -/
theorem film_and_layer_energy_eq_effective_modulus (M1 K1 y1 : ℝ) (hM1 : 0 < M1) (hK1 : 0 < K1) (hy1 : 0 < y1) :
    M1 / 2 * (y1 * K1 / (M1 + K1)) ^ 2 + K1 / 2 * (y1 * M1 / (M1 + K1)) ^ 2 = 1 / (1 / M1 + 1 / K1) / 2 * y1 ^ 2 := by
  field_simp
  ring

/-- At applied stress s1 and fixed fraction of t, the derivative of the mixture energy minus s1 e1 with respect to the strain e1 is zero at e1 = x t1 + s1/M1. -/
theorem fixed_stress_potential_stationary_in_strain (x t1 M1 d1 s1 : ℝ) (hx : 0 < x) (ht1 : 0 < t1) (hM1 : 0 < M1) (hd1 : 0 < d1)
    (hs1 : 0 < s1) :
    deriv (fun e1 ↦ x * d1 + M1 / 2 * (e1 - x * t1) ^ 2 - s1 * e1) (x * t1 + s1 / M1) = 0 := by
  have hder : HasDerivAt (fun e1 ↦ x * d1 + M1 / 2 * (e1 - x * t1) ^ 2 - s1 * e1) _ (x * t1 + s1 / M1) :=
    (((((hasDerivAt_id' _).sub_const (x * t1)).fun_pow 2).const_mul (M1 / 2)).const_add (x * d1)).fun_sub ((hasDerivAt_id' _).const_mul s1)
  rw [hder.deriv]
  grind

/-- At the strain x t1 + s1/M1, the mixture energy minus stress times strain equals x (d1 − s1 t1) − s1²/(2 M1), which is linear in the fraction of t. -/
theorem fixed_stress_potential_linear_in_fraction (x t1 M1 d1 s1 : ℝ) (hx : 0 < x) (ht1 : 0 < t1) (hM1 : 0 < M1) (hd1 : 0 < d1)
    (hs1 : 0 < s1) :
    x * d1 + M1 / 2 * (x * t1 + s1 / M1 - x * t1) ^ 2 - s1 * (x * t1 + s1 / M1) = x * (d1 - s1 * t1) - s1 ^ 2 / (2 * M1) := by
  field_simp
  ring

/-- At the same mean strain and fraction of t, the energy with every domain held at the strain e1 exceeds the energy with a shared stress by (M1 t1²/2) x (1 − x). -/
theorem energy_penalty_of_gripping_each_domain (x e1 t1 M1 d1 : ℝ) (hx : 0 < x) (he1 : 0 < e1) (ht1 : 0 < t1) (hM1 : 0 < M1)
    (hd1 : 0 < d1) :
    (1 - x) * M1 * e1 ^ 2 / 2 + x * (d1 + M1 / 2 * (e1 - t1) ^ 2) - (x * d1 + M1 / 2 * (e1 - x * t1) ^ 2) = M1 * t1 ^ 2 / 2 * x * (1 - x) := by
  ring

end EnergyOfATwoPhaseFilm
